import Mathlib

/-!
# Mean displacement count and energy transfer in neutron–atom collisions

A neutron of mass m1 scatters elastically from a free atom of mass M1 initially at rest. The kinematics is nonrelativistic and the scattering is isotropic in the centre-of-mass frame, so the recoil energy of the atom is uniformly distributed between 0 and its maximum q. The largest fraction of the neutron's kinetic energy that the atom can receive is 4·m1·M1/(m1 + M1)².

The displacement threshold energy is d. In the Kinchin–Pease step model, a recoil of energy T displaces no atom for T < d, one atom for d ≤ T < 2d, and T/(2d) atoms for T ≥ 2d, counting the struck atom. The mean number of displaced atoms per collision is then q/(4d) for q ≥ 2d and 1 − d/q for d ≤ q ≤ 2d.
-/

open Real

namespace MeanDisplacementCountAndEnergyTransfer

/-- The proportional law q/(4d) minus the low-energy mean count 1 − d/q equals (q − 2d)²/(4dq). -/
theorem proportional_law_sub_low_energy_mean_count (d q : ℝ) (hd : 0 < d) (hq : 0 < q) :
    q / (4 * d) - (1 - d / q) = (q - 2 * d) ^ 2 / (4 * d * q) := by
  field_simp
  ring

/-- The relative sensitivity of the low-energy mean count 1 − d/q to the maximum recoil energy q is d/(q − d), for q different from d. -/
theorem relative_sensitivity_of_low_energy_mean_count (d q : ℝ) (hd : 0 < d) (hq : 0 < q) (hne : 1 - d / q ≠ 0) (hne1 : q - d ≠ 0) :
    q * deriv (fun q ↦ 1 - d / q) q / (1 - d / q) = d / (q - d) := by
  have hder : HasDerivAt (fun q ↦ 1 - d / q) _ q :=
    ((hasDerivAt_const _ d).fun_div (hasDerivAt_id' _) (by positivity)).const_sub 1
  rw [hder.deriv]
  field_simp
  ring

/-- The derivative of the maximum energy-transfer fraction with respect to the mass M1 of the struck atom is 4·m1·(m1 − M1)/(m1 + M1)³. -/
theorem deriv_max_energy_transfer_fraction_wrt_struck_mass (m1 M1 : ℝ) (hm1 : 0 < m1) (hM1 : 0 < M1) :
    deriv (fun M1 ↦ 4 * m1 * M1 / (m1 + M1) ^ 2) M1 = 4 * m1 * (m1 - M1) / (m1 + M1) ^ 3 := by
  have hder : HasDerivAt (fun M1 ↦ 4 * m1 * M1 / (m1 + M1) ^ 2) _ M1 :=
    ((hasDerivAt_id' _).const_mul (4 * m1)).fun_div (((hasDerivAt_id' _).const_add m1).fun_pow 2) (by positivity)
  rw [hder.deriv]
  field_simp
  ring

end MeanDisplacementCountAndEnergyTransfer
